import Mathlib

/-!
# Steady atom-to-molecule flux ratio of a plasma source: dependence on wall loss and exit area

Electron impact dissociates a homonuclear diatomic gas in a chamber with uniform densities and Maxwellian speeds for atoms and molecules. Atoms recombine only on the wall. Both species escape into vacuum through exit channels without colliding with each other. The steady atom balance gives the ratio of atom flux to molecule flux in the beam, which the theorems take as given:

Rg = 8·xk·xn·xV / (xv2·(xg·xA + xW·xa)).

Here xk is the dissociation rate coefficient (counting events, each yielding two atoms), xn the electron density, xV the chamber volume, xv2 the mean molecular speed, xg the probability that an atom striking the wall is lost, xA the inner wall area excluding the exit, xa the exit's total entrance area, and xW its transmission probability. An atom escapes before being lost on the wall with probability η = xW·xa / (xg·xA + xW·xa).
-/

open Real

namespace SteadyAtomToMoleculeFluxRatio

/-- With the wall loss probability set to zero, the expression for the flux ratio equals 8·xk·xn·xV / (xv2·xW·xa). -/
theorem flux_ratio_at_zero_wall_loss (xk xn xV xA xa xv2 xW : ℝ) (hxk : 0 < xk) (hxn : 0 < xn) (hxV : 0 < xV) (hxA : 0 < xA)
    (hxa : 0 < xa) (hxv2 : 0 < xv2) (hxW : 0 < xW) (hne : xv2 * (0 * xA + xW * xa) ≠ 0) :
    8 * xk * xn * xV / (xv2 * (0 * xA + xW * xa)) = 8 * xk * xn * xV / (xv2 * xW * xa) := by
  ring

/-- With the exit area set to zero, the expression for the flux ratio equals 8·xk·xn·xV / (xv2·xg·xA). -/
theorem flux_ratio_expression_at_zero_exit_area (xk xn xV xA xv2 xg xW : ℝ) (hxk : 0 < xk) (hxn : 0 < xn) (hxV : 0 < xV) (hxA : 0 < xA)
    (hxv2 : 0 < xv2) (hxg : 0 < xg) (hxW : 0 < xW) (hne : xv2 * (xg * xA + xW * 0) ≠ 0) :
    8 * xk * xn * xV / (xv2 * (xg * xA + xW * 0)) = 8 * xk * xn * xV / (xv2 * xg * xA) := by
  ring

/-- With the other parameters fixed, the logarithmic derivative of the flux ratio with respect to the wall loss probability, (xg/Rg)·∂Rg/∂xg, equals −(1 − η), where η is the escape probability of an atom. -/
theorem log_sensitivity_of_flux_ratio_to_wall_loss_probability (xk xn xV xA xa xv2 xg xW Rg : ℝ) (hxk : 0 < xk) (hxn : 0 < xn) (hxV : 0 < xV)
    (hxA : 0 < xA) (hxa : 0 < xa) (hxv2 : 0 < xv2) (hxg : 0 < xg) (hxW : 0 < xW)
    (eRg : Rg = 8 * xk * xn * xV / (xv2 * (xg * xA + xW * xa))) :
    xg * deriv (fun xg ↦ 8 * xk * xn * xV / (xv2 * (xg * xA + xW * xa))) xg / Rg = -(1 - xW * xa / (xg * xA + xW * xa)) := by
  subst eRg
  have hder : HasDerivAt (fun xg ↦ 8 * xk * xn * xV / (xv2 * (xg * xA + xW * xa))) _ xg :=
    (hasDerivAt_const _ (8 * xk * xn * xV)).fun_div ((((hasDerivAt_id' _).mul_const xA).add_const (xW * xa)).const_mul xv2) (by positivity)
  rw [hder.deriv]
  field_simp
  ring

/-- With the other parameters fixed, including the wall area and the transmission, the logarithmic derivative of the flux ratio with respect to the exit area, (xa/Rg)·∂Rg/∂xa, equals −η, the negative of the escape probability of an atom. -/
theorem log_sensitivity_of_flux_ratio_to_exit_area (xk xn xV xA xa xv2 xg xW Rg : ℝ) (hxk : 0 < xk) (hxn : 0 < xn) (hxV : 0 < xV)
    (hxA : 0 < xA) (hxa : 0 < xa) (hxv2 : 0 < xv2) (hxg : 0 < xg) (hxW : 0 < xW)
    (eRg : Rg = 8 * xk * xn * xV / (xv2 * (xg * xA + xW * xa))) :
    xa * deriv (fun xa ↦ 8 * xk * xn * xV / (xv2 * (xg * xA + xW * xa))) xa / Rg = (-xW) * xa / (xg * xA + xW * xa) := by
  subst eRg
  have hder : HasDerivAt (fun xa ↦ 8 * xk * xn * xV / (xv2 * (xg * xA + xW * xa))) _ xa :=
    (hasDerivAt_const _ (8 * xk * xn * xV)).fun_div ((((hasDerivAt_id' _).const_mul xW).const_add (xg * xA)).const_mul xv2) (by positivity)
  rw [hder.deriv]
  field_simp
  ring

end SteadyAtomToMoleculeFluxRatio
